import Mathlib

/-!
# Coverage rate of a monolayer growing from disc-shaped nuclei

A metal is deposited at constant potential onto a terrace of the same metal, where a single new layer grows from nuclei. Each nucleus is a disc one atom high that starts with zero radius, and its edge advances at the constant speed v. The nuclei are placed independently and uniformly on a terrace without boundary, and each site is filled only once. The time since the start of deposition is t.

In instantaneous nucleation, all nuclei are present at t = 0, and n0 is their number per unit area. In progressive nucleation, nuclei appear on uncovered surface at the constant rate nr per unit area and time. The mean covered fraction of the terrace is taken as 1 − exp(−π n0 v² t²) in the first case and as 1 − exp(−π nr v² t³/3) in the second.
-/

open Real

namespace CoverageRateOfAMonolayerGrowing

/-- For instantaneous nucleation, the time derivative of the covered fraction 1 − exp(−π n0 v² t²) is 2π n0 v² t exp(−π n0 v² t²). -/
theorem coverage_rate_instantaneous_nucleation (t v n0 : ℝ) (ht : 0 < t) (hv : 0 < v) (hn0 : 0 < n0) :
    deriv (fun t ↦ 1 - exp ((-π) * n0 * v ^ 2 * t ^ 2)) t = 2 * π * n0 * v ^ 2 * t * exp ((-π) * n0 * v ^ 2 * t ^ 2) := by
  have hder : HasDerivAt (fun t ↦ 1 - exp ((-π) * n0 * v ^ 2 * t ^ 2)) _ t :=
    (((hasDerivAt_id' _).fun_pow 2).const_mul ((-π) * n0 * v ^ 2)).exp.const_sub 1
  rw [hder.deriv]
  ring

/-- For progressive nucleation, the time derivative of the covered fraction 1 − exp(−π nr v² t³/3) is π nr v² t² exp(−π nr v² t³/3). -/
theorem coverage_rate_progressive_nucleation (t v nr : ℝ) (ht : 0 < t) (hv : 0 < v) (hnr : 0 < nr) :
    deriv (fun t ↦ 1 - exp ((-π) * nr * v ^ 2 * t ^ 3 / 3)) t = π * nr * v ^ 2 * t ^ 2 * exp ((-π) * nr * v ^ 2 * t ^ 3 / 3) := by
  have hder : HasDerivAt (fun t ↦ 1 - exp ((-π) * nr * v ^ 2 * t ^ 3 / 3)) _ t :=
    ((((hasDerivAt_id' _).fun_pow 3).const_mul ((-π) * nr * v ^ 2)).div_const 3).exp.const_sub 1
  rw [hder.deriv]
  ring

end CoverageRateOfAMonolayerGrowing
